import Mathlib

/-!
# Threshold current and energy of a spin-orbit write pulse

A spin-orbit memory cell is written by a current pulse through a channel of constant resistance Rr. The premise is that a rectangular pulse of duration tt succeeds if its current is at least the threshold Ith = Ic·(1 + t0/tt). Here Ic > 0 is the long-pulse limit of the threshold and t0 > 0 is a constant time. The Joule energy in the channel is Rr times the time integral of the squared current. In the identity for the squared current, u is the instantaneous current.

The last three theorems concern a supply of fixed voltage V, which delivers the energy V times the charge and can drive a current of at most V/Rr. There vv = V/(Rr·Ic) is the reduced supply voltage and u = vv − 1 > 0, so that V = (1 + u)·Rr·Ic.
-/

open Real

namespace ThresholdCurrentAndEnergyOfA

/-- At threshold, the current in excess of Ic carries the charge Ic·t0, whatever the pulse duration. -/
theorem excess_charge_at_threshold_is_constant (Ic t0 tt Ith : ℝ) (hIc : 0 < Ic) (ht0 : 0 < t0) (htt : 0 < tt)
    (eIth : Ith = Ic * (1 + t0 / tt)) :
    (Ith - Ic) * tt = Ic * t0 := by
  subst eIth
  field_simp
  ring

/-- For a pulse of duration t0 the threshold current is 2·Ic. -/
theorem threshold_at_t0_is_twice_long_pulse_limit (Ic t0 : ℝ) (hIc : 0 < Ic) (ht0 : 0 < t0) :
    Ic * (1 + t0 / t0) = 2 * Ic := by
  field_simp
  ring

/-- The logarithmic derivative of the threshold current with respect to the pulse duration, (tt/Ith)·dIth/dtt, equals −t0/(tt + t0). -/
theorem logarithmic_slope_of_threshold (Ic t0 tt Ith : ℝ) (hIc : 0 < Ic) (ht0 : 0 < t0) (htt : 0 < tt)
    (eIth : Ith = Ic * (1 + t0 / tt)) :
    tt * deriv (fun tt ↦ Ic * (1 + t0 / tt)) tt / Ith = (-t0) / (tt + t0) := by
  subst eIth
  have hder : HasDerivAt (fun tt ↦ Ic * (1 + t0 / tt)) _ tt :=
    (((hasDerivAt_const _ t0).fun_div (hasDerivAt_id' _) (by positivity)).const_add 1).const_mul Ic
  rw [hder.deriv]
  field_simp
  ring

/-- The square of a current u is the square of its deviation from 2·Ic plus 4·Ic times its excess u − Ic. -/
theorem squared_current_decomposition (Ic u : ℝ) (hIc : 0 < Ic) (hu : 0 < u) :
    (u - 2 * Ic) ^ 2 + 4 * Ic * (u - Ic) = u ^ 2 := by
  ring

/-- A rectangular pulse of duration tt at the threshold current carries the charge Ic·(tt + t0). -/
theorem total_charge_at_threshold (Ic t0 tt Ith : ℝ) (hIc : 0 < Ic) (ht0 : 0 < t0) (htt : 0 < tt)
    (eIth : Ith = Ic * (1 + t0 / tt)) :
    Ith * tt = Ic * (tt + t0) := by
  subst eIth
  field_simp

/-- For a pulse of duration t0/(vv − 1) the threshold current is vv·Ic, which is the supply's current limit V/Rr. -/
theorem threshold_equals_supply_current_limit (Ic t0 u vv : ℝ) (hIc : 0 < Ic) (ht0 : 0 < t0) (hu : 0 < u) (hne : t0 / (vv - 1) ≠ 0)
    (hne1 : vv - 1 ≠ 0) (evv : vv = 1 + u) :
    Ic * (1 + t0 / (t0 / (vv - 1))) = vv * Ic := by
  subst evv
  field_simp
  ring

/-- For a threshold pulse of duration t0/(vv − 1), the supply energy, voltage times current times duration, equals Rr·Ic²·t0·vv²/(vv − 1). -/
theorem supply_energy_at_current_limit (Ic t0 Rr u vv : ℝ) (hIc : 0 < Ic) (ht0 : 0 < t0) (hRr : 0 < Rr) (hu : 0 < u)
    (hne : t0 / (vv - 1) ≠ 0) (hne1 : vv - 1 ≠ 0) (evv : vv = 1 + u) :
    (1 + u) * Rr * Ic * (Ic * (1 + t0 / (t0 / (vv - 1)))) * (t0 / (vv - 1)) = Rr * Ic ^ 2 * t0 * vv ^ 2 / (vv - 1) := by
  subst evv
  field_simp
  ring

/-- For vv > 1, the factor vv²/(vv − 1) in the supply energy equals 4 plus (vv − 2)²/(vv − 1). -/
theorem supply_energy_factor_eq_four_plus_remainder (u vv : ℝ) (hu : 0 < u) (hne : vv - 1 ≠ 0) (evv : vv = 1 + u) :
    vv ^ 2 / (vv - 1) = 4 + (vv - 2) ^ 2 / (vv - 1) := by
  subst evv
  field_simp
  ring

end ThresholdCurrentAndEnergyOfA
